import Mathlib

/-!
# Kondo pair breaking in a superconductor with an energy-dependent rate

Magnetic impurities of spin S scatter electrons elastically in a weak-coupling BCS superconductor at its transition. At the Matsubara energy en = (2m+1)πk_BT, Del is the gap, aa the normal self-energy, Dt the renormalised gap, and cc the coefficient in the pairing self-energy cc·Dt/(en+aa).

The pair-breaking energy aa−cc is modelled as proportional to the Kondo resonance f(y) = bs²/(bs²+y²). Here y = ln(en/(πk_BT_K)), T_K is the Kondo temperature, and bs = π√(S(S+1)) is the half-width.

To first order in the impurity concentration, the depression of the transition temperature from its clean value T_c0 is proportional to the average of f(xs+ln(2m+1)) over m = 0,1,2,… with weights 8/(π²(2m+1)²), where xs = ln(T_c0/T_K). With these weights, p1 is the mean of ln(2m+1) and p2 is the mean of its square.
-/

open Real

namespace KondoPairBreakingInASuperconductor

/-- For en + aa − cc ≠ 0, the renormalised gap Dt = Del·(en + aa)/(en + aa − cc) satisfies the self-consistency equation: it equals the gap Del plus the pairing self-energy cc·Dt/(en + aa). -/
theorem renormalised_gap_solves_self_consistency (en aa Del cc Dt : ℝ) (hen : 0 < en) (haa : 0 < aa) (hDel : 0 < Del) (hcc : 0 < cc)
    (hne : en + aa - cc ≠ 0) (eDt : Dt = Del * (en + aa) / (en + aa - cc)) :
    Dt = Del + cc * Dt / (en + aa) := by
  subst eDt
  field_simp
  ring

/-- For the renormalised gap Dt = Del·(en + aa)/(en + aa − cc), the pair amplitude Dt/(en + aa) equals the gap Del divided by the sum of the Matsubara energy en and the pair-breaking energy aa − cc. -/
theorem pair_amplitude_in_terms_of_pair_breaking_energy (en aa Del cc Dt : ℝ) (hen : 0 < en) (haa : 0 < aa) (hDel : 0 < Del) (hcc : 0 < cc)
    (hne : en + aa - cc ≠ 0) (hne1 : en + (aa - cc) ≠ 0)
    (eDt : Dt = Del * (en + aa) / (en + aa - cc)) :
    Dt / (en + aa) = Del / (en + (aa - cc)) := by
  subst eDt
  field_simp
  ring

/-- The Kondo resonance bs²/(bs² + y²) equals the parabola 1 − y²/bs² plus the remainder y⁴/(bs²(bs² + y²)). -/
theorem resonance_eq_parabola_plus_remainder (y bs : ℝ) (hbs : 0 < bs) (hne : bs ^ 2 + y ^ 2 ≠ 0)
    (hne1 : bs ^ 2 * (bs ^ 2 + y ^ 2) ≠ 0) :
    bs ^ 2 / (bs ^ 2 + y ^ 2) = 1 - y ^ 2 / bs ^ 2 + y ^ 4 / (bs ^ 2 * (bs ^ 2 + y ^ 2)) := by
  field_simp
  ring

/-- Completing the square writes xs² + 2·p1·xs + p2, the expression for the mean square of the logarithmic energy xs + ln(2m+1), as the squared mean (xs + p1)² plus the variance p2 − p1². -/
theorem mean_square_log_energy_eq_squared_mean_plus_variance (xs p1 p2 : ℝ) (hp1 : 0 < p1) (hp2 : 0 < p2) :
    xs ^ 2 + 2 * p1 * xs + p2 = (xs + p1) ^ 2 + (p2 - p1 ^ 2) := by
  ring

end KondoPairBreakingInASuperconductor
